import Mathlib

/-!
# Charge fluctuations of a dust grain beyond linear noise

A spherical grain of radius a and charge −Ze in a plasma captures single electrons and singly charged positive ions. Both species are Maxwellian with temperatures Tₑ and Tᵢ (in energy units), collection is orbit-limited, plasma densities are fixed, and no electrons are emitted. At the charge number Z₀ the two capture rates are equal, and W > 0 is the magnitude of an electron's potential energy at the surface there. The symbol S is (Tᵢ + W)/(Tₑ + Tᵢ + W).

With Ω = 4πε₀aTₑ/e², the linear-noise variance of Z is ΩS. The next term in the expansion for large Ω is independent of Ω. It is built from the leading moments of Z − Z₀: the first is S²/2, the third ΩS(1 − 2S + 5S²/2) and the fourth 3Ω²S².
-/

open Real

namespace ChargeFluctuationsOfADustGrain

/-- The Ω-independent term of the second moment of Z − Z₀, written out with the leading first, third and fourth moments, minus the square of the mean shift S²/2, equals S²(1 − S)². -/
theorem variance_correction_from_moments (S : ℝ) (hS : 0 < S) :
    S * (S ^ 2 / 2 * (1 - S) / S + S * (1 - 2 * S + 5 * S ^ 2 / 2) / 2 - 3 * S ^ 2 / 6) - (S ^ 2 / 2) ^ 2 = S ^ 2 * (1 - S) ^ 2 := by
  field_simp
  ring

/-- The derivative with respect to S of S(1 − S)², which is Ω times the ratio of the variance correction to the linear-noise variance, is (1 − S)(1 − 3S). -/
theorem deriv_scaled_fractional_variance_correction (S : ℝ) (hS : 0 < S) :
    deriv (fun S ↦ S * (1 - S) ^ 2) S = (1 - S) * (1 - 3 * S) := by
  have hder : HasDerivAt (fun S ↦ S * (1 - S) ^ 2) _ S :=
    (hasDerivAt_id' _).fun_mul (((hasDerivAt_id' _).const_sub 1).fun_pow 2)
  rw [hder.deriv]
  ring

end ChargeFluctuationsOfADustGrain
